import Mathlib

/-!
# Wedge opening of bonded silicon wafers: bending modulus and arm deflection

A blade of thickness d opens a crack along [110] between two bonded (001) silicon wafers. The crack length a runs from the tip to the line of blade contact, and s is the distance from the tip towards the blade. Each wafer arm is a slender, linearly elastic beam clamped at the tip, with deflection taken as u(s) = d(s/a)²(3 − s/a)/4.

The cubic elastic constants C₁₁, C₁₂, C₄₄ are k11, k12, k44. Bending produces a strain es along [110], none along the crack front, and a strain eta along [001]. In the cubic axes the tensor strains are ε₁₁ = ε₂₂ = ε₁₂ = es/2 and ε₃₃ = eta. Wd is the elastic energy per unit volume, given by the usual expression for a cubic crystal. Free wafer faces require eta = −k12·es/k11, which is taken as given.
-/

open Real

namespace WedgeOpeningOfBondedSiliconWafers

/-- For the strains ε₁₁ = ε₂₂ = ε₁₂ = es/2 and ε₃₃ = eta, the cubic elastic energy density equals (k11 + k12 + 2·k44)·es²/4 + k12·es·eta + k11·eta²/2. -/
theorem energy_density_in_bending_strains (k11 k12 k44 es eta Wd : ℝ) (hk11 : 0 < k11) (hk12 : 0 < k12) (hk44 : 0 < k44)
    (hes : 0 < es)
    (eWd : Wd = k11 * (2 * (es / 2) ^ 2 + eta ^ 2) / 2 + k12 * ((es / 2) ^ 2 + 2 * (es / 2) * eta) + 2 * k44 * (es / 2) ^ 2) :
    Wd = (k11 + k12 + 2 * k44) * es ^ 2 / 4 + k12 * es * eta + k11 * eta ^ 2 / 2 := by
  subst eWd
  ring

/-- With the free-face strain eta = −k12·es/k11 inserted, the energy density equals Ē·es²/2, where the effective modulus is Ē = (k11 + k12)/2 + k44 − k12²/k11. -/
theorem energy_density_with_free_faces_gives_effective_modulus (k11 k12 k44 es : ℝ) (hk11 : 0 < k11) (hk12 : 0 < k12) (hk44 : 0 < k44) (hes : 0 < es) :
    k11 * (2 * (es / 2) ^ 2 + ((-k12) * es / k11) ^ 2) / 2 + k12 * ((es / 2) ^ 2 + 2 * (es / 2) * ((-k12) * es / k11)) + 2 * k44 * (es / 2) ^ 2 = ((k11 + k12) / 2 + k44 - k12 ^ 2 / k11) * es ^ 2 / 2 := by
  field_simp
  ring

/-- The deflection u of an arm is zero at the crack tip, s = 0. -/
theorem deflection_vanishes_at_crack_tip (a d : ℝ) (ha : 0 < a) (hd : 0 < d) :
    d * (0 / a) ^ 2 * (3 - 0 / a) / 4 = 0 := by
  ring

/-- The slope du/ds of an arm is zero at the crack tip, s = 0. -/
theorem deflection_slope_vanishes_at_crack_tip (a d : ℝ) (ha : 0 < a) (hd : 0 < d) :
    deriv (fun s ↦ d * (s / a) ^ 2 * (3 - s / a) / 4) 0 = 0 := by
  have hder : HasDerivAt (fun s ↦ d * (s / a) ^ 2 * (3 - s / a) / 4) _ 0 :=
    (((((hasDerivAt_id' _).div_const a).fun_pow 2).const_mul d).fun_mul (((hasDerivAt_id' _).div_const a).const_sub 3)).div_const 4
  rw [hder.deriv]
  ring

/-- At the line of blade contact, s = a, the deflection of an arm is half the blade thickness, d/2. -/
theorem deflection_at_blade_is_half_blade_thickness (a d : ℝ) (ha : 0 < a) (hd : 0 < d) :
    d * (a / a) ^ 2 * (3 - a / a) / 4 = d / 2 := by
  field_simp
  ring

end WedgeOpeningOfBondedSiliconWafers
